import Mathlib

/-!
# Variance of the EWMA statistic in a two-level model

An exponentially weighted moving average (EWMA) chart follows readings, one per run, such as the carrier density of successive GaAs layers. The readings are uncorrelated, with mean μ and variance s² > 0. The statistic starts at z₀ = μ and obeys zₜ = u·(reading t) + (1 − u)·zₜ₋₁. Thus u is the weight of the newest reading, with 0 < u < 1 on the chart, and 1 − u is the weight of the previous statistic. The variance of zₜ, in units of s², is u/(2 − u)·[1 − (1 − u)²ᵗ].

In the two-level model the readings are μ ± s, with independent, equally probable signs. The symbol x denotes a value of the scaled deviation (z − μ)/s of the statistic, which the next run turns into (1 − u)x ± u. The theorems are algebraic steps in comparing this model with the variance formula.
-/

open Real

namespace VarianceOfTheEwmaStatisticIn

/-- One minus the square of the weight 1 − u of the previous statistic equals u(2 − u). -/
theorem one_sub_sq_previous_weight (u : ℝ) (hu : 0 < u) :
    1 - (1 - u) ^ 2 = u * (2 - u) := by
  ring

/-- The two values (1 − u)x + u and (1 − u)x − u that follow a scaled deviation x in the next run have the mean square (1 − u)²x² + u². -/
theorem mean_square_after_one_more_run (u x : ℝ) (hu : 0 < u) :
    (((1 - u) * x + u) ^ 2 + ((1 - u) * x - u) ^ 2) / 2 = (1 - u) ^ 2 * x ^ 2 + u ^ 2 := by
  ring

/-- For positive u ≠ 2, the expression u²[1 + (1 − u)² + (1 − u)⁴] for the scaled variance at the third run equals u/(2 − u)·[1 − (1 − u)⁶], the variance formula at t = 3. -/
theorem third_run_variance_sum_eq_closed_form (u : ℝ) (hu : 0 < u) (hne : 2 - u ≠ 0) :
    u ^ 2 * (1 + (1 - u) ^ 2 + (1 - u) ^ 4) = u / (2 - u) * (1 - (1 - u) ^ 6) := by
  field_simp
  ring

end VarianceOfTheEwmaStatisticIn
